import Mathlib

/-!
# Running Kondo coupling and the logarithmic term of the impurity resistivity

Dilute magnetic impurities in a metal couple to the conduction electrons by an antiferromagnetic exchange J S·s, with J > 0. The dimensionless coupling is J times the density of states per site and spin. The premises are weak coupling, one-loop scaling (the coupling's derivative with respect to ln D is minus its square) with the band cutoff D stopped at k_B T, and independently scattering impurities whose resistivity is the Born result with the running coupling.

In the theorems, g is the fixed coupling at the reference temperature T₀, and l = ln(T/T₀), where T is the temperature. The running coupling is g/(1 + g l). Its squared ratio to g, 1/(1 + g l)², is the impurity resistivity divided by its value cR₀ at T₀, where c is the atomic fraction of impurities. Both derivatives are with respect to l.
-/

open Real

namespace RunningKondoCouplingAndTheLogarithmic

/-- For g > 0 and l > 0, that is, above the reference temperature, the running coupling g/(1 + g l) satisfies the one-loop scaling equation: its derivative with respect to l is minus its square. -/
theorem running_coupling_satisfies_one_loop_scaling (g l : ℝ) (hg : 0 < g) (hl : 0 < l) :
    deriv (fun l ↦ g / (1 + g * l)) l = -(g / (1 + g * l)) ^ 2 := by
  have hder : HasDerivAt (fun l ↦ g / (1 + g * l)) _ l :=
    (hasDerivAt_const _ g).fun_div (((hasDerivAt_id' _).const_mul g).const_add 1) (by positivity)
  rw [hder.deriv]
  field_simp
  ring

/-- For g > 0, the relative impurity resistivity 1/(1 + g l)² has slope −2g with respect to l = ln(T/T₀) at the reference temperature, l = 0. -/
theorem relative_impurity_resistivity_log_slope_at_reference (g : ℝ) (hg : 0 < g) (hne : (1 + g * 0) ^ 2 ≠ 0) :
    deriv (fun l ↦ 1 / (1 + g * l) ^ 2) 0 = (-2) * g := by
  have hder : HasDerivAt (fun l ↦ 1 / (1 + g * l) ^ 2) _ 0 :=
    (hasDerivAt_const _ 1).fun_div ((((hasDerivAt_id' _).const_mul g).const_add 1).fun_pow 2) (by positivity)
  rw [hder.deriv]
  ring

end RunningKondoCouplingAndTheLogarithmic
